import Mathlib

/-!
# Growth loss at the bottom of a blind hole with a saturating wall

A precursor of number density n diffuses into a blind cylindrical hole of diameter d and depth L and grows a film on the side wall. Each unit of wall area consumes it at the rate k·n/(1 + K·n), and growth is proportional to this rate. The state is steady, and k, K, d and the diffusion coefficient D are constant.

With n₀ the density at the mouth, s = K·n₀ and a = 2kL²/(dD). A local density divided by n₀ is z, and its value at the bottom is v. The relative loss of growth at the bottom, compared with the mouth, is (1 − v)/(1 + s·v). A two-site model, whose bottom site owns the lower half of the wall, has the balance 1 − v = a·v/(1 + s·v). If the whole wall consumed at the mouth's rate, v would be 1 − a/(1 + s).
-/

open Real

namespace GrowthLossAtTheBottomOf

/-- The logarithmic derivative of the growth rate with respect to the precursor density, d ln(rate)/d ln z, is 1/(1 + s·z). -/
theorem log_sensitivity_of_growth_rate_to_density (s z : ℝ) (hs : 0 < s) (hz : 0 < z) :
    z * deriv (fun z ↦ log (z / (1 + s * z))) z = 1 / (1 + s * z) := by
  have hder : HasDerivAt (fun z ↦ log (z / (1 + s * z))) _ z :=
    ((hasDerivAt_id' _).fun_div (((hasDerivAt_id' _).const_mul s).const_add 1) (by positivity)).log (by positivity)
  rw [hder.deriv]
  field_simp
  ring

/-- At the relative bottom density 1 − a/(1 + s), the relative loss of growth is 2a/(2(1 + s)² − 2s·a). -/
theorem growth_loss_for_wall_consuming_at_mouth_rate (a s : ℝ) (ha : 0 < a) (hs : 0 < s) (hne : 1 + s * (1 - a / (1 + s)) ≠ 0)
    (hne1 : 2 * (1 + s) ^ 2 - 2 * s * a ≠ 0) :
    (1 - (1 - a / (1 + s))) / (1 + s * (1 - a / (1 + s))) = 2 * a / (2 * (1 + s) ^ 2 - 2 * s * a) := by
  field_simp
  ring

/-- The two-site growth loss a·v/(1 + s·v)² deviates from the shallow-depletion estimate a/(1 + s)² by the relative amount (1 − v)(s²·v − 1)/(1 + s·v)². -/
theorem relative_deviation_of_two_site_loss_from_shallow_estimate (s v : ℝ) (hs : 0 < s) (hv : 0 < v) :
    v * (1 + s) ^ 2 / (1 + s * v) ^ 2 - 1 = (1 - v) * (s ^ 2 * v - 1) / (1 + s * v) ^ 2 := by
  field_simp
  ring

end GrowthLossAtTheBottomOf
